import Mathlib

/-!
# True and apparent switching rates of a dot watched by a slow charge detector

A dot switches between empty and occupied by one electron. It fills at the constant rate a and empties at the constant rate b. A detector record follows the charge with a delay: whenever the record differs from the charge, it flips to the true value at the constant rate D. There are no false flips, and the detector does not act back on the dot. The apparent rates aa and bb are the inverse mean dwell times of the record in the empty and in the occupied state. In apparent_total_rate_log_sensitivity, x is the sum of the true rates, a + b. In correction_factor_log_sensitivity_to_follower_rate, x is the sum of the apparent rates, aa + bb, and D/(D − x) is the factor that converts an apparent rate into the true one.
-/

open Real

namespace TrueAndApparentSwitchingRatesOf

/-- If the apparent rates are aa = a·D/(a + b + D) and bb = b·D/(a + b + D), then the true filling rate a equals aa·D/(D − aa − bb). -/
theorem true_filling_rate_from_apparent_rates (a b D aa bb : ℝ) (ha : 0 < a) (hb : 0 < b) (hD : 0 < D) (hne : D - aa - bb ≠ 0)
    (eaa : aa = a * D / (a + b + D)) (ebb : bb = b * D / (a + b + D)) :
    aa * D / (D - aa - bb) = a := by
  subst ebb eaa
  grind

/-- At fixed D, the logarithmic derivative of the apparent total rate x·D/(D + x) with respect to the true total rate x is D/(D + x). -/
theorem apparent_total_rate_log_sensitivity (D x : ℝ) (hD : 0 < D) (hx : 0 < x) :
    x * deriv (fun x ↦ log x + log D - log (D + x)) x = D / (D + x) := by
  have hder : HasDerivAt (fun x ↦ log x + log D - log (D + x)) _ x :=
    (((hasDerivAt_id' _).log (by positivity)).add_const (log D)).fun_sub (((hasDerivAt_id' _).const_add D).log (by positivity))
  rw [hder.deriv]
  field_simp
  ring

/-- At fixed apparent total rate x, the logarithmic derivative of the correction factor D/(D − x) with respect to the detector's rate D is −x/(D − x). -/
theorem correction_factor_log_sensitivity_to_follower_rate (D x : ℝ) (hD : 0 < D) (hx : 0 < x) (hne : D - x ≠ 0) :
    D * deriv (fun D ↦ D / (D - x)) D * (D - x) / D = (-x) / (D - x) := by
  have hder : HasDerivAt (fun D ↦ D / (D - x)) _ D :=
    (hasDerivAt_id' _).fun_div ((hasDerivAt_id' _).sub_const x) hne
  rw [hder.deriv]
  field_simp
  ring

end TrueAndApparentSwitchingRatesOf
